import Mathlib

/-!
# Methane and hydrogen over graphite: derivatives with respect to the methane fraction

An ideal gas mixture of methane and hydrogen is in contact with pure graphite of activity one, and the reaction is CH₄ = C + 2 H₂. The symbol v is the mole fraction of methane in the gas, so 1 − v is that of hydrogen. At total pressure P and standard pressure p₀, the reaction quotient is (P/p₀) · (1 − v)²/v. At equilibrium it equals the equilibrium constant K, which gives ln K = 2 ln(1 − v) − ln v + ln(P/p₀). The theorems concern the composition factor (1 − v)²/v and its logarithm, written as 2 ln(1 − v) − ln v.
-/

open Real

namespace MethaneAndHydrogenOverGraphiteDerivatives

/-- The composition factor (1 − v)²/v of the reaction quotient has the derivative 1 − 1/v² with respect to the methane mole fraction v, for v > 0. -/
theorem deriv_reaction_quotient_composition_factor (v : ℝ) (hv : 0 < v) :
    deriv (fun v ↦ (1 - v) ^ 2 / v) v = 1 - 1 / v ^ 2 := by
  have hder : HasDerivAt (fun v ↦ (1 - v) ^ 2 / v) _ v :=
    (((hasDerivAt_id' _).const_sub 1).fun_pow 2).fun_div (hasDerivAt_id' _) (by positivity)
  rw [hder.deriv]
  field_simp
  ring

/-- The derivative of the composition-dependent term 2 ln(1 − v) − ln v in the expression for ln K with respect to the methane mole fraction v, multiplied by v, equals −(1 + v)/(1 − v), for v > 0 and v ≠ 1. -/
theorem methane_fraction_mul_deriv_log_composition_factor (v : ℝ) (hv : 0 < v) (hne : 1 - v ≠ 0) :
    v * deriv (fun v ↦ 2 * log (1 - v) - log v) v = (-(1 + v)) / (1 - v) := by
  have hder : HasDerivAt (fun v ↦ 2 * log (1 - v) - log v) _ v :=
    ((((hasDerivAt_id' _).const_sub 1).log hne).const_mul 2).fun_sub ((hasDerivAt_id' _).log (by positivity))
  rw [hder.deriv]
  field_simp
  ring

end MethaneAndHydrogenOverGraphiteDerivatives
